import Mathlib

/-!
# Vertex and edge counts of a generic Voronoi cell

Atoms are represented by points in three-dimensional space. The Voronoi cell of an atom is the set of positions at least as near to it as to every other atom. Each cell is assumed to be bounded with finitely many faces, and no vertex is equidistant from more than four nearest atoms. The cell is then a convex polyhedron with three edges meeting at each vertex. Nf is the number of faces of one cell, treated as a positive real number. The expressions 2·Nf − 4 and 3·Nf − 6 are the cell's numbers of vertices and edges.
-/

open Real

namespace VertexAndEdgeCountsOfA

/-- With 2·Nf − 4 vertices, 3·Nf − 6 edges and Nf faces, the number of vertices minus edges plus faces equals 2, as in Euler's polyhedron formula. -/
theorem vertex_and_edge_counts_satisfy_euler (Nf : ℝ) (hNf : 0 < Nf) :
    2 * Nf - 4 - (3 * Nf - 6) + Nf = 2 := by
  ring

/-- Three times the vertex number 2·Nf − 4 equals twice the edge number 3·Nf − 6, which is the count for three edges at each vertex and two ends on each edge. -/
theorem three_times_vertices_eq_twice_edges (Nf : ℝ) (hNf : 0 < Nf) :
    3 * (2 * Nf - 4) = 2 * (3 * Nf - 6) := by
  ring

end VertexAndEdgeCountsOfA
